import Mathlib

/-!
# Conduction in a metal film with one rough wall

A metal film of mean thickness w has hard walls, one flat and one weakly rough. Its electrons have band mass ms and charge −ec, and hb is the reduced Planck constant. The Fermi wavenumber is kf, kn is the transverse wavenumber of a subband, and lb is the bulk mean free path. The roughness is short-ranged, and s is the integral of its height correlation function over the plane, a length to the fourth power.

Three results are taken as premises, for many occupied subbands. The wall scattering rate at the Fermi energy is hb·s·kn²·kf³/(3π·ms·w). The bulk conductivity is ec²·kf²·lb/(3π²·hb), with bulk relaxation time ms·lb/(hb·kf). Where wall scattering dominates in every subband, the ratio of film to bulk conductivity is π²N/(4K), with N = kf·w/π and K = s·kf⁴·lb/(3π·w).
-/

open Real

namespace ConductionInAMetalFilmWith

/-- The wall scattering rate times the return time 2·w·ms/(hb·kn) to the rough wall equals 2·s·kf³·kn/(3π), the loss probability per encounter. The film thickness cancels. -/
theorem wall_rate_mul_return_time_eq_loss_per_encounter (w hb ms s kn kf : ℝ) (hw : 0 < w) (hhb : 0 < hb) (hms : 0 < ms) (hs : 0 < s)
    (hkn : 0 < kn) (hkf : 0 < kf) :
    hb * s * kn ^ 2 * kf ^ 3 / (3 * π * ms * w) * 2 * w * ms / (hb * kn) = 2 * s * kf ^ 3 * kn / (3 * π) := by
  field_simp

/-- The wall scattering rate of a subband, multiplied by the bulk relaxation time, equals K·(kn/kf)². -/
theorem wall_rate_mul_bulk_relaxation_time (w hb ms s kn kf lb : ℝ) (hw : 0 < w) (hhb : 0 < hb) (hms : 0 < ms) (hs : 0 < s)
    (hkn : 0 < kn) (hkf : 0 < kf) (hlb : 0 < lb) :
    hb * s * kn ^ 2 * kf ^ 3 / (3 * π * ms * w) * ms * lb / (hb * kf) = s * kf ^ 4 * lb / (3 * π * w) * (kn / kf) ^ 2 := by
  field_simp

/-- The bulk conductivity times the ratio π²N/(4K) equals ec²·w²/(4·hb·s·kf), the conductivity limited by wall roughness. The bulk mean free path cancels. -/
theorem roughness_limited_conductivity_eq (w hb s kf lb ec : ℝ) (hw : 0 < w) (hhb : 0 < hb) (hs : 0 < s) (hkf : 0 < kf)
    (hlb : 0 < lb) (hec : 0 < ec) :
    ec ^ 2 * kf ^ 2 * lb / (3 * π ^ 2 * hb) * π ^ 2 * (kf * w / π) / (4 * s * kf ^ 4 * lb / (3 * π * w)) = ec ^ 2 * w ^ 2 / (4 * hb * s * kf) := by
  field_simp

end ConductionInAMetalFilmWith
